import Mathlib

/-!
# Reaction order and activation energy of silane decomposition in the fall-off region

Silane, at mole fraction x in a gas of total molar concentration M, decomposes into SiH₂ and H₂. Throughout, u = 1/(RT), a, b, g are constant prefactors and ea, eb, eg constant activation energies. An apparent activation energy is minus the u-derivative of a logarithm.

The fall-off formula gives the rate constant kl = kz·M·ki/(kz·M + ki), with kz = a·exp(−ea·u) from the low-pressure limit, ki = b·exp(−eb·u) the high-pressure limit and P = kz·M/ki. At fixed pressure p, the ideal-gas law sets M = p·u, and P is called Pp.

The steady-state theorems use a mechanism instead: collisions energise silane with constant a·exp(−ea·u) and quench it with ki = b·exp(−eb·u), while energised silane decomposes with c2 = g·exp(−eg·u). The fraction of it that decomposes is q = c2/(ki·M + c2).
-/

open Real

namespace ReactionOrderAndActivationEnergyOf

/-- The low-pressure term 1/(kz·M) makes up the fraction 1/(1 + P) of the reciprocal rate constant 1/kl. -/
theorem low_pressure_share_of_reciprocal_rate_constant (a b M u ea eb ki kz P kl : ℝ) (ha : 0 < a) (hb : 0 < b) (hM : 0 < M) (hu : 0 < u)
    (hea : 0 < ea) (heb : 0 < eb) (eki : ki = b * exp ((-eb) * u))
    (ekz : kz = a * exp ((-ea) * u)) (eP : P = kz * M / ki)
    (ekl : kl = kz * M * ki / (kz * M + ki)) :
    1 / (kz * M) / (1 / kl) = 1 / (1 + P) := by
  subst ekl eP ekz eki
  field_simp
  ring

/-- At fixed temperature and silane fraction, the decomposition rate given by the fall-off formula has the order 1 + 1/(1 + P) in the total concentration. -/
theorem fall_off_order_in_total_concentration (a b x M u ea eb ki kz P : ℝ) (ha : 0 < a) (hb : 0 < b) (hx : 0 < x) (hM : 0 < M)
    (hu : 0 < u) (hea : 0 < ea) (heb : 0 < eb) (eki : ki = b * exp ((-eb) * u))
    (ekz : kz = a * exp ((-ea) * u)) (eP : P = kz * M / ki) :
    M * deriv (fun M ↦ log (x * M * (a * exp ((-ea) * u) * M * (b * exp ((-eb) * u)) / (a * exp ((-ea) * u) * M + b * exp ((-eb) * u))))) M = 1 + 1 / (1 + P) := by
  subst eP ekz eki
  have hder : HasDerivAt (fun M ↦ log (x * M * (a * exp ((-ea) * u) * M * (b * exp ((-eb) * u)) / (a * exp ((-ea) * u) * M + b * exp ((-eb) * u))))) _ M :=
    (((hasDerivAt_id' _).const_mul x).fun_mul ((((hasDerivAt_id' _).const_mul (a * exp ((-ea) * u))).mul_const (b * exp ((-eb) * u))).fun_div (((hasDerivAt_id' _).const_mul (a * exp ((-ea) * u))).add_const (b * exp ((-eb) * u))) (by positivity))).log (by positivity)
  rw [hder.deriv]
  field_simp
  ring

/-- At fixed total concentration, the apparent activation energy of the fall-off rate constant is the mean of ea and eb with weights 1/(1 + P) and P/(1 + P). -/
theorem fall_off_activation_energy_at_fixed_concentration (a b M u ea eb ki kz P : ℝ) (ha : 0 < a) (hb : 0 < b) (hM : 0 < M) (hu : 0 < u)
    (hea : 0 < ea) (heb : 0 < eb) (eki : ki = b * exp ((-eb) * u))
    (ekz : kz = a * exp ((-ea) * u)) (eP : P = kz * M / ki) :
    -deriv (fun u ↦ log (a * exp ((-ea) * u) * M * (b * exp ((-eb) * u)) / (a * exp ((-ea) * u) * M + b * exp ((-eb) * u)))) u = (ea + P * eb) / (1 + P) := by
  subst eP ekz eki
  have hder : HasDerivAt (fun u ↦ log (a * exp ((-ea) * u) * M * (b * exp ((-eb) * u)) / (a * exp ((-ea) * u) * M + b * exp ((-eb) * u)))) _ u :=
    ((((((hasDerivAt_id' _).const_mul (-ea)).exp.const_mul a).mul_const M).fun_mul (((hasDerivAt_id' _).const_mul (-eb)).exp.const_mul b)).fun_div (((((hasDerivAt_id' _).const_mul (-ea)).exp.const_mul a).mul_const M).fun_add (((hasDerivAt_id' _).const_mul (-eb)).exp.const_mul b)) (by positivity)).log (by positivity)
  rw [hder.deriv]
  field_simp
  ring

/-- At fixed temperature and silane fraction, the steady-state decomposition rate has the order 1 + q in the total concentration. -/
theorem steady_state_order_in_total_concentration (a b g x M u ea eb eg c2 ki q : ℝ) (ha : 0 < a) (hb : 0 < b) (hg : 0 < g) (hx : 0 < x)
    (hM : 0 < M) (hu : 0 < u) (hea : 0 < ea) (heb : 0 < eb) (heg : 0 < eg)
    (ec2 : c2 = g * exp ((-eg) * u)) (eki : ki = b * exp ((-eb) * u))
    (eq : q = c2 / (ki * M + c2)) :
    M * deriv (fun M ↦ log (g * exp ((-eg) * u) * (a * exp ((-ea) * u) * M * x * M / (b * exp ((-eb) * u) * M + g * exp ((-eg) * u))))) M = 1 + q := by
  subst eq eki ec2
  have hder : HasDerivAt (fun M ↦ log (g * exp ((-eg) * u) * (a * exp ((-ea) * u) * M * x * M / (b * exp ((-eb) * u) * M + g * exp ((-eg) * u))))) _ M :=
    ((((((hasDerivAt_id' _).const_mul (a * exp ((-ea) * u))).mul_const x).fun_mul (hasDerivAt_id' _)).fun_div (((hasDerivAt_id' _).const_mul (b * exp ((-eb) * u))).add_const (g * exp ((-eg) * u))) (by positivity)).const_mul (g * exp ((-eg) * u))).log (by positivity)
  rw [hder.deriv]
  field_simp
  ring

/-- At fixed total concentration and silane fraction, the apparent activation energy of the steady-state decomposition rate is the mean of ea and ea + eg − eb with weights q and 1 − q. -/
theorem steady_state_activation_energy_at_fixed_concentration (a b g x M u ea eb eg c2 ki q : ℝ) (ha : 0 < a) (hb : 0 < b) (hg : 0 < g) (hx : 0 < x)
    (hM : 0 < M) (hu : 0 < u) (hea : 0 < ea) (heb : 0 < eb) (heg : 0 < eg)
    (ec2 : c2 = g * exp ((-eg) * u)) (eki : ki = b * exp ((-eb) * u))
    (eq : q = c2 / (ki * M + c2)) :
    -deriv (fun u ↦ log (g * exp ((-eg) * u) * (a * exp ((-ea) * u) * M * x * M / (b * exp ((-eb) * u) * M + g * exp ((-eg) * u))))) u = q * ea + (1 - q) * (ea + eg - eb) := by
  subst eq eki ec2
  have hder : HasDerivAt (fun u ↦ log (g * exp ((-eg) * u) * (a * exp ((-ea) * u) * M * x * M / (b * exp ((-eb) * u) * M + g * exp ((-eg) * u))))) _ u :=
    ((((hasDerivAt_id' _).const_mul (-eg)).exp.const_mul g).fun_mul (((((((hasDerivAt_id' _).const_mul (-ea)).exp.const_mul a).mul_const M).mul_const x).mul_const M).fun_div (((((hasDerivAt_id' _).const_mul (-eb)).exp.const_mul b).mul_const M).fun_add (((hasDerivAt_id' _).const_mul (-eg)).exp.const_mul g)) (by positivity))).log (by positivity)
  rw [hder.deriv]
  field_simp
  ring

/-- At fixed pressure, the apparent activation energy of the fall-off rate constant is the weighted mean (ea + Pp·eb)/(1 + Pp) minus RT/(1 + Pp). -/
theorem fall_off_rate_constant_activation_energy_at_fixed_pressure (a b u ea eb p Pp : ℝ) (ha : 0 < a) (hb : 0 < b) (hu : 0 < u) (hea : 0 < ea)
    (heb : 0 < eb) (hp : 0 < p)
    (ePp : Pp = a * exp ((-ea) * u) * (p * u) / (b * exp ((-eb) * u))) :
    -deriv (fun u ↦ log (a * exp ((-ea) * u) * (p * u) * (b * exp ((-eb) * u)) / (a * exp ((-ea) * u) * (p * u) + b * exp ((-eb) * u)))) u = (ea + Pp * eb) / (1 + Pp) - 1 / (u * (1 + Pp)) := by
  subst ePp
  have hder : HasDerivAt (fun u ↦ log (a * exp ((-ea) * u) * (p * u) * (b * exp ((-eb) * u)) / (a * exp ((-ea) * u) * (p * u) + b * exp ((-eb) * u)))) _ u :=
    ((((((hasDerivAt_id' _).const_mul (-ea)).exp.const_mul a).fun_mul ((hasDerivAt_id' _).const_mul p)).fun_mul (((hasDerivAt_id' _).const_mul (-eb)).exp.const_mul b)).fun_div (((((hasDerivAt_id' _).const_mul (-ea)).exp.const_mul a).fun_mul ((hasDerivAt_id' _).const_mul p)).fun_add (((hasDerivAt_id' _).const_mul (-eb)).exp.const_mul b)) (by positivity)).log (by positivity)
  rw [hder.deriv]
  field_simp
  ring

/-- At fixed pressure and silane fraction, the apparent activation energy of the decomposition rate is the weighted mean (ea + Pp·eb)/(1 + Pp) minus RT times 1 + 1/(1 + Pp). -/
theorem fall_off_rate_activation_energy_at_fixed_pressure (a b x u ea eb p Pp : ℝ) (ha : 0 < a) (hb : 0 < b) (hx : 0 < x) (hu : 0 < u)
    (hea : 0 < ea) (heb : 0 < eb) (hp : 0 < p)
    (ePp : Pp = a * exp ((-ea) * u) * (p * u) / (b * exp ((-eb) * u))) :
    -deriv (fun u ↦ log (x * p * u * (a * exp ((-ea) * u) * (p * u) * (b * exp ((-eb) * u)) / (a * exp ((-ea) * u) * (p * u) + b * exp ((-eb) * u))))) u = (ea + Pp * eb) / (1 + Pp) - (1 + 1 / (1 + Pp)) / u := by
  subst ePp
  have hder : HasDerivAt (fun u ↦ log (x * p * u * (a * exp ((-ea) * u) * (p * u) * (b * exp ((-eb) * u)) / (a * exp ((-ea) * u) * (p * u) + b * exp ((-eb) * u))))) _ u :=
    (((hasDerivAt_id' _).const_mul (x * p)).fun_mul ((((((hasDerivAt_id' _).const_mul (-ea)).exp.const_mul a).fun_mul ((hasDerivAt_id' _).const_mul p)).fun_mul (((hasDerivAt_id' _).const_mul (-eb)).exp.const_mul b)).fun_div (((((hasDerivAt_id' _).const_mul (-ea)).exp.const_mul a).fun_mul ((hasDerivAt_id' _).const_mul p)).fun_add (((hasDerivAt_id' _).const_mul (-eb)).exp.const_mul b)) (by positivity))).log (by positivity)
  rw [hder.deriv]
  field_simp
  ring

end ReactionOrderAndActivationEnergyOf
